import Mathlib

/-!
# Back-Side Autodoping

Wafer backs of emitting area Ab release dopant atoms at the constant flux Sf (atoms per area and time) into the uniformly mixed gas of a reactor. The inlet gas is dopant-free, and gas leaves at the volumetric flow Gv, taken at reactor temperature and pressure. Layers of total area Aw grow at the rate vg (thickness per time). Their dopant concentration Cs (atoms per volume) is Kp times that of the gas, with Kp a constant. In the steady state, Cs = Kp·Sf·Ab/(Gv + Kp·vg·Aw). The dimensionless ratio lam = Kp·vg·Aw/Gv compares incorporation into the layers with outflow. All these quantities are positive.
-/

open Real

namespace BackSideAutodoping

/-- At the steady-state dopant concentration of the layers, the rate at which the wafer backs emit dopant equals the rate of its outflow with the gas plus the rate of its incorporation into the layers. -/
theorem emission_eq_outflow_add_incorporation (Kp Sf Ab Gv vg Aw Cs : ℝ) (hKp : 0 < Kp) (hSf : 0 < Sf) (hAb : 0 < Ab) (hGv : 0 < Gv)
    (hvg : 0 < vg) (hAw : 0 < Aw) (eCs : Cs = Kp * Sf * Ab / (Gv + Kp * vg * Aw)) :
    Sf * Ab = Gv * Cs / Kp + vg * Cs * Aw := by
  subst eCs
  field_simp

/-- The fraction of the emitted dopant that the growing layers capture is lam/(1 + lam). -/
theorem captured_fraction_eq (Kp Sf Ab Gv vg Aw Cs lam : ℝ) (hKp : 0 < Kp) (hSf : 0 < Sf) (hAb : 0 < Ab)
    (hGv : 0 < Gv) (hvg : 0 < vg) (hAw : 0 < Aw)
    (eCs : Cs = Kp * Sf * Ab / (Gv + Kp * vg * Aw)) (elam : lam = Kp * vg * Aw / Gv) :
    vg * Cs * Aw / (Sf * Ab) = lam / (1 + lam) := by
  subst elam eCs
  field_simp

/-- The approximation Kp·Sf·Ab/Gv·(1 − lam) for the dopant concentration of the layers lies below the full value Cs by the fraction lam² of Cs. -/
theorem small_lam_form_relative_shortfall (Kp Sf Ab Gv vg Aw Cs lam : ℝ) (hKp : 0 < Kp) (hSf : 0 < Sf) (hAb : 0 < Ab)
    (hGv : 0 < Gv) (hvg : 0 < vg) (hAw : 0 < Aw)
    (eCs : Cs = Kp * Sf * Ab / (Gv + Kp * vg * Aw)) (elam : lam = Kp * vg * Aw / Gv) :
    1 - Kp * Sf * Ab / Gv * (1 - lam) / Cs = lam ^ 2 := by
  subst elam eCs
  field_simp
  ring

/-- The approximation Sf·Ab/(vg·Aw)·(1 − 1/lam) for the dopant concentration of the layers lies below the full value Cs by the fraction 1/lam² of Cs. -/
theorem large_lam_form_relative_shortfall (Kp Sf Ab Gv vg Aw Cs lam : ℝ) (hKp : 0 < Kp) (hSf : 0 < Sf) (hAb : 0 < Ab)
    (hGv : 0 < Gv) (hvg : 0 < vg) (hAw : 0 < Aw)
    (eCs : Cs = Kp * Sf * Ab / (Gv + Kp * vg * Aw)) (elam : lam = Kp * vg * Aw / Gv) :
    1 - Sf * Ab / (vg * Aw) * (1 - 1 / lam) / Cs = 1 / lam ^ 2 := by
  subst elam eCs
  field_simp
  ring

/-- The local exponent of the layers' dopant concentration in the gas flow Gv, the other parameters being held constant, is −1/(1 + lam). -/
theorem local_exponent_in_gas_flow (Kp Sf Ab Gv vg Aw Cs lam : ℝ) (hKp : 0 < Kp) (hSf : 0 < Sf) (hAb : 0 < Ab)
    (hGv : 0 < Gv) (hvg : 0 < vg) (hAw : 0 < Aw)
    (eCs : Cs = Kp * Sf * Ab / (Gv + Kp * vg * Aw)) (elam : lam = Kp * vg * Aw / Gv) :
    Gv * deriv (fun Gv ↦ Kp * Sf * Ab / (Gv + Kp * vg * Aw)) Gv / Cs = (-1) / (1 + lam) := by
  subst elam eCs
  have hder : HasDerivAt (fun Gv ↦ Kp * Sf * Ab / (Gv + Kp * vg * Aw)) _ Gv :=
    (hasDerivAt_const _ (Kp * Sf * Ab)).fun_div ((hasDerivAt_id' _).add_const (Kp * vg * Aw)) (by positivity)
  rw [hder.deriv]
  field_simp
  ring

/-- The local exponent of the layers' dopant concentration in the growth rate vg, the other parameters being held constant, is −lam/(1 + lam). -/
theorem local_exponent_in_growth_rate (Kp Sf Ab Gv vg Aw Cs lam : ℝ) (hKp : 0 < Kp) (hSf : 0 < Sf) (hAb : 0 < Ab)
    (hGv : 0 < Gv) (hvg : 0 < vg) (hAw : 0 < Aw)
    (eCs : Cs = Kp * Sf * Ab / (Gv + Kp * vg * Aw)) (elam : lam = Kp * vg * Aw / Gv) :
    vg * deriv (fun vg ↦ Kp * Sf * Ab / (Gv + Kp * vg * Aw)) vg / Cs = (-lam) / (1 + lam) := by
  subst elam eCs
  have hder : HasDerivAt (fun vg ↦ Kp * Sf * Ab / (Gv + Kp * vg * Aw)) _ vg :=
    (hasDerivAt_const _ (Kp * Sf * Ab)).fun_div ((((hasDerivAt_id' _).const_mul Kp).mul_const Aw).const_add Gv) (by positivity)
  rw [hder.deriv]
  field_simp
  ring

end BackSideAutodoping
